import Mathlib

/-!
# Charged hard spheres in the mean spherical approximation: identities for the restricted primitive model

Equal numbers of hard spheres of diameter d and charges ±ze, at total density ρ in a dielectric with Bjerrum length l_B, are treated in the mean spherical approximation. With n = ρd³ and λ = z²l_B/d, xs = √(4πnλ) is d divided by the Debye length. The Coulomb energy per ion is −λB·k_BT, where B is the smaller root of xs·(1−B)² = 2B. The screening parameter times d is gs = B/(1−B), so πnλ = gs²(1+gs)². At wave number k = i·s, in units of 1/d, the Fourier-transformed charge part ĉ of the direct correlation function has the Wiener–Hopf factorisation 1−nĉ = D(s)D(−s)/s⁴, where D(s) = p(s)−2·gs²·exp(−s) and p(s) = s²+2·gs·s+2·gs². The variable v labels the point i·v on the imaginary s axis. In the theorems xs, gs, s and v are real and positive.
-/

open Real

namespace ChargedHardSpheresInTheMean

/-- The energy coefficient B = (1 + xs − √(1 + 2·xs))/xs satisfies xs·(1 − B)² = 2B. -/
theorem energy_coefficient_solves_quadratic (xs : ℝ) (hxs : 0 < xs) :
    xs * (1 - (1 + xs - √(1 + 2 * xs)) / xs) ^ 2 = 2 * (1 + xs - √(1 + 2 * xs)) / xs := by
  grind

/-- The two roots (1 + xs ∓ √(1 + 2·xs))/xs of the quadratic for the energy coefficient have product 1. -/
theorem energy_coefficient_roots_product_eq_one (xs : ℝ) (hxs : 0 < xs) :
    (1 + xs - √(1 + 2 * xs)) / xs * ((1 + xs + √(1 + 2 * xs)) / xs) = 1 := by
  grind

/-- The product D(s)D(−s) of the numerators of the two Wiener–Hopf factors equals s⁴ + 8·gs⁴ − 2·gs²·[p(s)·exp(s) + p(−s)·exp(−s)]. -/
theorem wiener_hopf_numerator_product_expansion (s gs : ℝ) (hs : 0 < s) (hgs : 0 < gs) :
    (s ^ 2 + 2 * gs * s + 2 * gs ^ 2 - 2 * gs ^ 2 * exp (-s)) * (s ^ 2 - 2 * gs * s + 2 * gs ^ 2 - 2 * gs ^ 2 * exp s) = s ^ 4 + 8 * gs ^ 4 - 2 * gs ^ 2 * ((s ^ 2 + 2 * gs * s + 2 * gs ^ 2) * exp s + (s ^ 2 - 2 * gs * s + 2 * gs ^ 2) * exp (-s)) := by
  simp only [Real.exp_add, Real.exp_sub, Real.exp_neg]
  field_simp
  ring

/-- The product (gs² + (v + gs)²)(gs² + (v − gs)²), which is the squared modulus of the polynomial part p of D at the point i·v, equals 4·gs⁴ + v⁴. -/
theorem polynomial_part_sq_modulus_on_imaginary_axis (gs v : ℝ) (hgs : 0 < gs) (hv : 0 < v) :
    (gs ^ 2 + (v + gs) ^ 2) * (gs ^ 2 + (v - gs) ^ 2) = 4 * gs ^ 4 + v ^ 4 := by
  ring

/-- The numerators of the Wiener–Hopf factors satisfy 2·gs²·[exp(s)·D(s) + exp(−s)·D(−s)] = s⁴ − D(s)D(−s). -/
theorem wiener_hopf_numerators_weighted_sum (s gs : ℝ) (hs : 0 < s) (hgs : 0 < gs) :
    2 * gs ^ 2 * (exp s * (s ^ 2 + 2 * gs * s + 2 * gs ^ 2 - 2 * gs ^ 2 * exp (-s)) + exp (-s) * (s ^ 2 - 2 * gs * s + 2 * gs ^ 2 - 2 * gs ^ 2 * exp s)) = s ^ 4 - (s ^ 2 + 2 * gs * s + 2 * gs ^ 2 - 2 * gs ^ 2 * exp (-s)) * (s ^ 2 - 2 * gs * s + 2 * gs ^ 2 - 2 * gs ^ 2 * exp s) := by
  simp only [Real.exp_add, Real.exp_sub, Real.exp_neg]
  field_simp
  ring

/-- The energy coefficient B = gs/(1 + gs) times the derivative of πnλ = gs²(1 + gs)² with respect to gs equals 2·gs²·(1 + 2·gs). -/
theorem charging_integrand_in_screening_parameter (gs : ℝ) (hgs : 0 < gs) :
    gs / (1 + gs) * deriv (fun gs ↦ gs ^ 2 * (1 + gs) ^ 2) gs = 2 * gs ^ 2 * (1 + 2 * gs) := by
  have hder : HasDerivAt (fun gs ↦ gs ^ 2 * (1 + gs) ^ 2) _ gs :=
    ((hasDerivAt_id' _).fun_pow 2).fun_mul (((hasDerivAt_id' _).const_add 1).fun_pow 2)
  rw [hder.deriv]
  field_simp
  ring

end ChargedHardSpheresInTheMean
